import Mathlib

/-!
# Parametric threshold of spin waves in a voltage-pumped in-plane magnetic film

A voltage modulates the perpendicular anisotropy field of an unbounded, in-plane magnetized film at twice its uniform resonance frequency. Msy is the saturation magnetization, dsy the thickness, Dsy = 2A/(μ₀·Msy) the exchange coefficient (A: exchange stiffness), and als the small Gilbert damping. The uniform mode's stiffness fields are aa = H (applied field) and bb = H+M_eff (M_eff: effective easy-plane field). For wave number k, ks = k/k₀ with k₀ = Msy·dsy/(4·Dsy), and dl = Dsy·k₀².

Premises: the magnetization is uniform across the thickness, and k·dsy ≪ 1. A wave directed along the field has in-plane stiffness field H₁ = aa+dl·ks² and out-of-plane stiffness field H₂ = bb+dl·(ks²−2·ks). It is resonant when H₁H₂ = aa·bb. Its threshold modulation amplitude is then 2·als·(H₁+H₂)·√(H₂/H₁), which is (aa·bb+H₂²)/(bb·(aa+bb)) times the uniform mode's. To leading order in dl/aa, the nonuniform resonant wave has ks = 2·aa/(aa+bb).
-/

open Real

namespace ParametricThresholdOfSpinWavesIn

/-- At k = ks·k₀, the exchange and dipolar contribution Dsy·k² − Msy·k·dsy/2 to the out-of-plane stiffness field equals ks² − 2·ks times the field Msy²·dsy²/(16·Dsy), which is dl. -/
theorem exchange_and_dipolar_terms_in_scaled_wave_number (ks Dsy Msy dsy : ℝ) (hks : 0 < ks) (hDsy : 0 < Dsy) (hMsy : 0 < Msy) (hdsy : 0 < dsy) :
    Dsy * (ks * Msy * dsy / (4 * Dsy)) ^ 2 - Msy * (ks * Msy * dsy / (4 * Dsy)) * dsy / 2 = Msy ^ 2 * dsy ^ 2 / (16 * Dsy) * (ks ^ 2 - 2 * ks) := by
  field_simp
  ring

/-- At ks = 2·aa/(aa+bb), the shift ks² − 2·ks of the out-of-plane stiffness field, in units of dl, equals −4·aa·bb/(aa+bb)². -/
theorem out_of_plane_stiffness_shift_at_leading_order_resonance (aa bb : ℝ) (haa : 0 < aa) (hbb : 0 < bb) :
    (2 * aa / (aa + bb)) ^ 2 - 2 * (2 * aa / (aa + bb)) = (-4) * aa * bb / (aa + bb) ^ 2 := by
  field_simp
  ring

/-- With ks held at 2·aa/(aa+bb), the threshold ratio (aa·bb+H₂²)/(bb·(aa+bb)) has the derivative −8·aa·bb/(aa+bb)³ with respect to dl at dl = 0. -/
theorem threshold_ratio_slope_at_zero_dl (aa bb : ℝ) (haa : 0 < aa) (hbb : 0 < bb) :
    deriv (fun dl ↦ (aa * bb + (bb + dl * ((2 * aa / (aa + bb)) ^ 2 - 2 * (2 * aa / (aa + bb)))) ^ 2) / (bb * (aa + bb))) 0 = (-8) * aa * bb / (aa + bb) ^ 3 := by
  have hder : HasDerivAt (fun dl ↦ (aa * bb + (bb + dl * ((2 * aa / (aa + bb)) ^ 2 - 2 * (2 * aa / (aa + bb)))) ^ 2) / (bb * (aa + bb))) _ 0 :=
    (((((hasDerivAt_id' _).mul_const ((2 * aa / (aa + bb)) ^ 2 - 2 * (2 * aa / (aa + bb)))).const_add bb).fun_pow 2).const_add (aa * bb)).div_const (bb * (aa + bb))
  rw [hder.deriv]
  grind

/-- The factor bb/(aa+bb)³ of the first-order relative threshold reduction 8·dl·aa·bb/(aa+bb)³ has the derivative (aa − 2·bb)/(aa+bb)⁴ with respect to bb at fixed applied field aa. -/
theorem threshold_reduction_factor_derivative_in_bb (aa bb : ℝ) (haa : 0 < aa) (hbb : 0 < bb) :
    deriv (fun bb ↦ bb / (aa + bb) ^ 3) bb = (aa - 2 * bb) / (aa + bb) ^ 4 := by
  have hder : HasDerivAt (fun bb ↦ bb / (aa + bb) ^ 3) _ bb :=
    (hasDerivAt_id' _).fun_div (((hasDerivAt_id' _).const_add aa).fun_pow 3) (by positivity)
  rw [hder.deriv]
  field_simp
  ring

/-- For a wave directed along the field, H₁H₂ − aa·bb equals dl·ks times the cubic dl·ks²·(ks − 2) + (aa+bb)·ks − 2·aa. -/
theorem resonance_mismatch_factors_through_cubic (ks aa bb dl : ℝ) (hks : 0 < ks) (haa : 0 < aa) (hbb : 0 < bb) (hdl : 0 < dl) :
    (aa + dl * ks ^ 2) * (bb + dl * (ks ^ 2 - 2 * ks)) - aa * bb = dl * ks * (dl * ks ^ 2 * (ks - 2) + (aa + bb) * ks - 2 * aa) := by
  ring

/-- The derivative of the resonance cubic with respect to ks equals aa + bb − 4·dl/3 plus the term 3·dl·(ks − 2/3)². -/
theorem resonance_cubic_slope_as_completed_square (ks aa bb dl : ℝ) (hks : 0 < ks) (haa : 0 < aa) (hbb : 0 < bb) (hdl : 0 < dl) :
    deriv (fun ks ↦ dl * ks ^ 2 * (ks - 2) + (aa + bb) * ks - 2 * aa) ks = aa + bb - 4 * dl / 3 + 3 * dl * (ks - 2 / 3) ^ 2 := by
  have hder : HasDerivAt (fun ks ↦ dl * ks ^ 2 * (ks - 2) + (aa + bb) * ks - 2 * aa) _ ks :=
    (((((hasDerivAt_id' _).fun_pow 2).const_mul dl).fun_mul ((hasDerivAt_id' _).sub_const 2)).fun_add ((hasDerivAt_id' _).const_mul (aa + bb))).sub_const (2 * aa)
  rw [hder.deriv]
  ring

/-- At full compensation (M_eff = 0, so bb = aa), the uniform threshold lowered by the first-order fraction 8·dl·aa·bb/(aa+bb)³ equals 4·als·(aa − dl). -/
theorem first_order_threshold_at_full_compensation (als aa dl : ℝ) (hals : 0 < als) (haa : 0 < aa) (hdl : 0 < dl) :
    2 * als * (aa + aa) * √(aa / aa) * (1 - 8 * dl * aa * aa / (aa + aa) ^ 3) = 4 * als * (aa - dl) := by
  field_simp
  ring

end ParametricThresholdOfSpinWavesIn
